import Mathlib

/-!
# Surface recombination and carrier lifetime in a silicon wafer with two phosphorus-doped faces

A p-type silicon wafer of thickness w and acceptor density Nd has identical phosphorus-doped n⁺ layers on both faces, each with saturation current density Jo. The elementary charge is q and the intrinsic carrier density mi. For a depth-uniform excess carrier density x, the inverse effective lifetime minus the Auger rate is taken as 1/ts + 2·Jo·(Nd + x)/(q·mi²·w), with a constant Shockley–Read–Hall (SRH) lifetime ts. For a midgap defect with electron and hole capture time constants ta and tb, the SRH lifetime is instead ta + tb·x/(Nd + x). For a non-uniform profile, xs is the excess density at the edges of the base and Dif the ambipolar diffusion coefficient. Here generation minus bulk recombination is uniform in depth, the state is steady, and xs is much larger than Nd.
-/

open Real

namespace SurfaceRecombinationAndCarrierLifetimeIn

/-- The saturation current density of one face equals q·mi²·w/2 times the derivative of the Auger-corrected inverse lifetime with respect to the excess density, for a constant SRH lifetime. -/
theorem saturation_current_density_from_inverse_lifetime_slope (x Nd w Jo q mi ts : ℝ) (hx : 0 < x) (hNd : 0 < Nd) (hw : 0 < w) (hJo : 0 < Jo)
    (hq : 0 < q) (hmi : 0 < mi) (hts : 0 < ts) :
    q * mi ^ 2 * w / 2 * deriv (fun x ↦ 1 / ts + 2 * Jo * (Nd + x) / (q * mi ^ 2 * w)) x = Jo := by
  have hder : HasDerivAt (fun x ↦ 1 / ts + 2 * Jo * (Nd + x) / (q * mi ^ 2 * w)) _ x :=
    ((((hasDerivAt_id' _).const_add Nd).const_mul (2 * Jo)).div_const (q * mi ^ 2 * w)).const_add (1 / ts)
  rw [hder.deriv]
  field_simp

/-- The derivative of the inverse SRH lifetime of a midgap defect with respect to the excess density is −tb·Nd/(ta·(Nd + x) + tb·x)². -/
theorem deriv_inverse_srh_lifetime_midgap (x Nd ta tb : ℝ) (hx : 0 < x) (hNd : 0 < Nd) (hta : 0 < ta) (htb : 0 < tb) :
    deriv (fun x ↦ 1 / (ta + tb * x / (Nd + x))) x = (-tb) * Nd / (ta * (Nd + x) + tb * x) ^ 2 := by
  have hder : HasDerivAt (fun x ↦ 1 / (ta + tb * x / (Nd + x))) _ x :=
    (hasDerivAt_const _ 1).fun_div ((((hasDerivAt_id' _).const_mul tb).fun_div ((hasDerivAt_id' _).const_add Nd) (by positivity)).const_add ta) (by positivity)
  rw [hder.deriv]
  field_simp
  ring

/-- When the net generation in the wafer balances the high-injection recombination at both faces, the depth-averaged excess density is the edge density xs times 1 + Jo·w·xs/(6·Dif·q·mi²). -/
theorem mean_excess_density_from_edge_density (w Jo q mi xs Dif : ℝ) (hw : 0 < w) (hJo : 0 < Jo) (hq : 0 < q) (hmi : 0 < mi)
    (hxs : 0 < xs) (hDif : 0 < Dif) :
    xs + 2 * Jo * xs ^ 2 / (q * mi ^ 2 * w) * w ^ 2 / (12 * Dif) = xs * (1 + Jo * w / (6 * Dif * q * mi ^ 2) * xs) := by
  field_simp
  ring

end SurfaceRecombinationAndCarrierLifetimeIn
